import Mathlib

/-!
# Vector parts of the first hyperpolarizability in field-induced second-harmonic generation

In a gas of rigid polar molecules in a static field, the first hyperpolarizability β contributes to second-harmonic generation, to first order in that field, only through its vector part. With β_ijk = β_ikj, this part is A_i δ_jk + B_j δ_ik + B_k δ_ij. The trace vectors of β are u_i = β_ijj and v_i = β_jji (repeated indices summed).

The real numbers ua, va, Aa and Ba are the components of u, v, A and B along one axis. The premises are Aa = (2 ua − va)/5 and Ba = (3 va − ua)/10. When that axis is the molecular dipole axis z, β∥ = Aa + 2 Ba and β⊥ = Aa are the combinations that govern the harmonic polarization along the static field, for an optical field parallel and perpendicular to it, respectively.
-/

open Real

namespace VectorPartsOfTheFirstHyperpolarizability

/-- The trace of the vector part over its last two indices, with component 3 Aa + 2 Ba, equals the component ua of the trace vector u. -/
theorem vector_part_reproduces_trace_u (ua va Aa Ba : ℝ) (eAa : Aa = (2 * ua - va) / 5) (eBa : Ba = (3 * va - ua) / 10) :
    3 * Aa + 2 * Ba = ua := by
  subst eBa eAa
  ring

/-- The trace of the vector part over its first two indices, with component Aa + 4 Ba, equals the component va of the trace vector v. -/
theorem vector_part_reproduces_trace_v (ua va Aa Ba : ℝ) (eAa : Aa = (2 * ua - va) / 5) (eBa : Ba = (3 * va - ua) / 10) :
    Aa + 4 * Ba = va := by
  subst eBa eAa
  ring

/-- The combination Aa + 2 Ba, which along the dipole axis is β∥, equals (ua + 2 va)/5. -/
theorem beta_parallel_in_terms_of_traces (ua va Aa Ba : ℝ) (eAa : Aa = (2 * ua - va) / 5) (eBa : Ba = (3 * va - ua) / 10) :
    Aa + 2 * Ba = (ua + 2 * va) / 5 := by
  subst eBa eAa
  ring

/-- The combination Aa + 2 Ba exceeds 3 Aa by va − ua. Along the dipole axis this reads β∥ − 3β⊥ = v_z − u_z. -/
theorem beta_parallel_sub_three_beta_perp_eq_trace_difference (ua va Aa Ba : ℝ) (eAa : Aa = (2 * ua - va) / 5) (eBa : Ba = (3 * va - ua) / 10) :
    Aa + 2 * Ba - 3 * Aa = va - ua := by
  subst eBa eAa
  ring

end VectorPartsOfTheFirstHyperpolarizability
